import Mathlib

/-!
# Homogeneous RF sheaths between two equal plates

A discharge between parallel plates of equal area at x = 0 and x = L carries the current density Ja·cos(om·t), with t the time and om the angular frequency. Singly charged positive ions have the uniform, constant density ns. The sheaths at the plates contain no electrons, the bulk between them is field-free, and the ion current is neglected. Each sheath shrinks to zero thickness once per period. Current and field count as positive towards +x.

q is the elementary charge, ep the vacuum permittivity, x the position and s the thickness of the sheath at x = 0 at a fixed instant. The sheaths at x = 0 and x = L have the time-dependent thicknesses sa and sb and the voltages Va and Vb, each the bulk potential minus the plate potential. a0 is the amplitude of the electron edge motion, and K = q·ns·a0²/(2·ep) is a quarter of the voltage amplitude between the plates.
-/

open Real

namespace HomogeneousRfSheathsBetweenTwoEqual

/-- The linear field −(q·ns/ep)·(s − x) in the sheath at x = 0 satisfies Gauss's law with the charge density q·ns. -/
theorem sheath_field_satisfies_gauss_law (q ns ep s x : ℝ) (hq : 0 < q) (hns : 0 < ns) (hep : 0 < ep) (hs : 0 < s) :
    ep * deriv (fun x ↦ (-(q * ns / ep)) * (s - x)) x = q * ns := by
  have hder : HasDerivAt (fun x ↦ (-(q * ns / ep)) * (s - x)) _ x :=
    ((hasDerivAt_id' _).const_sub s).const_mul (-(q * ns / ep))
  rw [hder.deriv]
  field_simp

/-- In the sheath at x = 0, with thickness Ja/(q·ns·om)·(1 − sin(om·t)), the displacement current density equals Ja·cos(om·t). -/
theorem displacement_current_in_sheath_at_zero (q ns ep om Ja x t : ℝ) (hq : 0 < q) (hns : 0 < ns) (hep : 0 < ep) (hom : 0 < om)
    (hJa : 0 < Ja) :
    ep * deriv (fun t ↦ (-(q * ns / ep)) * (Ja / (q * ns * om) * (1 - sin (om * t)) - x)) t = Ja * cos (om * t) := by
  have hder : HasDerivAt (fun t ↦ (-(q * ns / ep)) * (Ja / (q * ns * om) * (1 - sin (om * t)) - x)) _ t :=
    (((((hasDerivAt_id' _).const_mul om).sin.const_sub 1).const_mul (Ja / (q * ns * om))).sub_const x).const_mul (-(q * ns / ep))
  rw [hder.deriv]
  field_simp

/-- The difference Vb − Va of the two sheath voltages is a pure sinusoid at the angular frequency om with amplitude 2·q·ns·a0²/ep. -/
theorem sheath_voltage_difference_is_sinusoidal (q ns ep om Ja t a0 sa Va sb Vb : ℝ) (hq : 0 < q) (hns : 0 < ns) (hep : 0 < ep)
    (hom : 0 < om) (hJa : 0 < Ja) (ea0 : a0 = Ja / (q * ns * om))
    (esa : sa = a0 * (1 - sin (om * t))) (eVa : Va = q * ns * sa ^ 2 / (2 * ep))
    (esb : sb = a0 * (1 + sin (om * t))) (eVb : Vb = q * ns * sb ^ 2 / (2 * ep)) :
    Vb - Va = 2 * q * ns * a0 ^ 2 / ep * sin (om * t) := by
  subst eVb esb eVa esa ea0
  ring

/-- The current density amplitude Ja divided by om times the voltage amplitude 4·K equals the capacitance per unit area of a vacuum gap of width 2·a0. -/
theorem capacitance_per_area_eq_vacuum_gap (q ns ep om Ja a0 K : ℝ) (hq : 0 < q) (hns : 0 < ns) (hep : 0 < ep) (hom : 0 < om)
    (hJa : 0 < Ja) (ea0 : a0 = Ja / (q * ns * om)) (eK : K = q * ns * a0 ^ 2 / (2 * ep)) :
    Ja / (om * 4 * K) = ep / (2 * a0) := by
  subst eK ea0
  field_simp
  ring

end HomogeneousRfSheathsBetweenTwoEqual
